import Mathlib

/-!
# Barrier feedback and current noise in a ballistic hole nanowire

Holes from a thermal source cross a gate-controlled barrier plateau ballistically; none enter from the drain. A short ridge, moving with the plateau, blocks the slowest. Wave packets are filled independently with at most one hole each. Fluctuations are small and slow, and the gate voltage is noise-free.

Per unit length, cg is the geometric gate capacitance and cq the quantum capacitance, −q² dN/dU (elementary charge q, hole density N, barrier energy U). dU is the time integral of the barrier energy's deviation from its mean; src is q² times the sum, over packets, of occupation deviation divided by velocity. p is a packet's mean occupation. en is hole energy, ef the source Fermi level, th is k_BT, and fE the Fermi occupation at en. kk is ⟨1/v²⟩/⟨1/v⟩², averaged over energies above the ridge with weight −df/dE (f: Fermi function, v: velocity). The feedback fraction is r = cq/(cg + cq).
-/

open Real

namespace BarrierFeedbackAndCurrentNoiseIn

/-- The integrated barrier shift src/(cg + cq) solves the feedback equation in which the source noise, reduced by the response of the mean injection, drives the barrier through the gate capacitance. -/
theorem barrier_shift_satisfies_feedback_equation (cg cq src dU : ℝ) (hcg : 0 < cg) (hcq : 0 < cq) (hsrc : 0 < src)
    (edU : dU = src / (cg + cq)) :
    dU = (src - cq * dU) / cg := by
  subst edU
  field_simp
  ring

/-- For a wave packet that holds one hole with probability p and is otherwise empty, the mean squared deviation of the occupation from p is p(1 − p). -/
theorem single_packet_occupation_variance (p : ℝ) (hp : 0 < p) :
    p * (1 - p) ^ 2 + (1 - p) * p ^ 2 = p * (1 - p) := by
  ring

/-- The derivative of the Fermi function with respect to energy, multiplied by −k_BT, equals the occupation times one minus the occupation. -/
theorem fermi_derivative_eq_occupation_variance (en ef th fE : ℝ) (hen : 0 < en) (hef : 0 < ef) (hth : 0 < th)
    (efE : fE = 1 / (exp ((en - ef) / th) + 1)) :
    (-th) * deriv (fun en ↦ 1 / (exp ((en - ef) / th) + 1)) en = fE * (1 - fE) := by
  subst efE
  have hder : HasDerivAt (fun en ↦ 1 / (exp ((en - ef) / th) + 1)) _ en :=
    (hasDerivAt_const _ 1).fun_div ((((hasDerivAt_id' _).sub_const ef).div_const th).exp.add_const 1) (by positivity)
  rw [hder.deriv]
  field_simp
  ring

/-- When the feedback fraction r equals 1/kk, the expression 1 − 2r + kk·r² for the noise relative to that without feedback takes the value 1 − 1/kk. -/
theorem noise_ratio_at_inverse_velocity_factor (kk : ℝ) (hkk : 0 < kk) :
    1 - 2 * (1 / kk) + kk * (1 / kk) ^ 2 = 1 - 1 / kk := by
  field_simp
  ring

end BarrierFeedbackAndCurrentNoiseIn
